import Mathlib

/-!
# Vapour uptake by a rising carrier-gas bubble

A nitrogen bubble rises through a pure liquid precursor at uniform temperature and takes up its vapour. The gases are ideal, the vapour is dilute, and the bubble is a sphere of fixed radius xa that contains no precursor at release. The time since release is xt. At the interface the gas is in equilibrium with the liquid and has the saturation molar concentration xcs. The resistance to transfer lies on the gas side, with a constant mass-transfer coefficient xk, so the molar flux into the bubble is xk·(xcs − c), where c is the precursor concentration averaged over the bubble volume. The precursor balance equates the rate of change of the bubble's content, (4π·xa³/3)·dc/dxt, to the inflow through its surface, 4π·xa²·xk·(xcs − c). In the theorems, xa, xk, xt and xcs are positive.
-/

open Real

namespace VapourUptakeByARisingCarrier

/-- The surface area of a spherical bubble of radius xa, divided by its volume, is 3/xa. -/
theorem bubble_surface_to_volume_ratio (xa : ℝ) (hxa : 0 < xa) :
    4 * π * xa ^ 2 / (4 * π * xa ^ 3 / 3) = 3 / xa := by
  field_simp

/-- The concentration c = xcs·(1 − exp(−3·xk·xt/xa)) satisfies the precursor balance at every positive time xt: the bubble volume times dc/dxt equals the surface area times the flux xk·(xcs − c). -/
theorem exponential_saturation_satisfies_precursor_balance (xa xk xt xcs : ℝ) (hxa : 0 < xa) (hxk : 0 < xk) (hxt : 0 < xt) (hxcs : 0 < xcs) :
    4 * π * xa ^ 3 / 3 * deriv (fun xt ↦ xcs * (1 - exp ((-3) * xk * xt / xa))) xt = 4 * π * xa ^ 2 * xk * (xcs - xcs * (1 - exp ((-3) * xk * xt / xa))) := by
  have hder : HasDerivAt (fun xt ↦ xcs * (1 - exp ((-3) * xk * xt / xa))) _ xt :=
    ((((hasDerivAt_id' _).const_mul ((-3) * xk)).div_const xa).exp.const_sub 1).const_mul xcs
  rw [hder.deriv]
  field_simp
  ring

end VapourUptakeByARisingCarrier
